import Mathlib

/-!
# Dual fermions for the Hubbard model: propagator identities and dimer self-consistency

A Hubbard lattice with band energy ε is expanded around independent impurities with hybridisation Δ. No symmetry is broken, so propagators are scalars at each momentum and frequency; here all quantities are taken real. g is the impurity propagator and W = Δ − ε. Gd0 and Gd are the bare and full dual propagators, Sd is the dual self-energy and Glat the lattice propagator. Grassmann decoupling of W gives 1/Gd0 = −(1/(gWg) + 1/g) and Glat = 1/W + Gd/(gW)²; these results are taken as given.

In a toy impurity with positive parameters a and v, Zimp = a² + v is the partition function, gimp = ½ ∂(ln Zimp)/∂a the propagator and cum = 1/Zimp − gimp² the cumulant; W shifts a to a + W.

For the dimer, t is the hopping, ε = ±t, and Dl is Δ.
-/

open Real

namespace DualFermionsForTheHubbardModel

/-- For positive g and W, the bare dual propagator written as 1/(1/g + W) − g equals the inverse of −(1/(gWg) + 1/g), the form that comes from the dual action. -/
theorem bare_dual_propagator_eq_inverse_of_quadratic_kernel (g W : ℝ) (hg : 0 < g) (hW : 0 < W) :
    1 / (1 / g + W) - g = (-1) / (1 / (g * W * g) + 1 / g) := by
  field_simp
  ring

/-- For positive g and W, the bare dual propagator Gd0 = −g²W/(1 + gW) equals 1/(1/g + W) minus the impurity propagator g. -/
theorem bare_dual_propagator_as_difference (g W Gd0 : ℝ) (hg : 0 < g) (hW : 0 < W) (eGd0 : Gd0 = (-g ^ 2) * W / (1 + g * W)) :
    Gd0 = 1 / (1 / g + W) - g := by
  subst eGd0
  field_simp
  ring

/-- For positive g, W and Sd, with Gd given by the dual Dyson equation Gd = 1/(1/Gd0 − Sd) with nonzero denominator, the relation Glat = 1/W + Gd/(gW)² rearranges to Gd = g²(W²·Glat − W). -/
theorem dual_propagator_from_lattice_propagator (g W Sd Gd0 Gd Glat : ℝ) (hg : 0 < g) (hW : 0 < W) (hSd : 0 < Sd)
    (hne : 1 / Gd0 - Sd ≠ 0) (hne1 : Gd0 ≠ 0) (eGd0 : Gd0 = (-g ^ 2) * W / (1 + g * W))
    (eGd : Gd = 1 / (1 / Gd0 - Sd)) (eGlat : Glat = 1 / W + Gd / (g * W) ^ 2) :
    Gd = g ^ 2 * (W ^ 2 * Glat - W) := by
  subst eGlat eGd eGd0
  field_simp
  ring

/-- For the toy impurity, the derivative of the shifted propagator (a + W)/((a + W)² + v) with respect to W at W = 0 equals −gimp² + cum. -/
theorem toy_propagator_derivative_eq_neg_square_plus_cumulant (a v Zimp gimp cum : ℝ) (ha : 0 < a) (hv : 0 < v) (hne : (a + 0) ^ 2 + v ≠ 0)
    (eZimp : Zimp = a ^ 2 + v) (egimp : gimp = deriv (fun a ↦ log (a ^ 2 + v)) a / 2)
    (ecum : cum = 1 / Zimp - gimp ^ 2) :
    deriv (fun W ↦ (a + W) / ((a + W) ^ 2 + v)) 0 = (-gimp ^ 2) + cum := by
  subst ecum egimp eZimp
  have hder1 : HasDerivAt (fun W ↦ (a + W) / ((a + W) ^ 2 + v)) _ 0 :=
    ((hasDerivAt_id' _).const_add a).fun_div ((((hasDerivAt_id' _).const_add a).fun_pow 2).add_const v) (by positivity)
  have hder2 : HasDerivAt (fun a ↦ log (a ^ 2 + v)) _ a :=
    (((hasDerivAt_id' _).fun_pow 2).add_const v).log (by positivity)
  rw [hder1.deriv, hder2.deriv]
  field_simp
  ring

/-- For positive t and Dl and nonzero denominators, the mean of 1/(t²/Dl − ε) over ε = ±t equals 1/(t²/Dl − Dl). That is, when 1/g + Dl = t²/Dl, the average of 1/(1/g + Dl − ε) over the dimer's two momenta equals g. -/
theorem dimer_local_propagator_eq_impurity_propagator (t Dl : ℝ) (ht : 0 < t) (hDl : 0 < Dl) (hne : t ^ 2 / Dl - t ≠ 0)
    (hne1 : t ^ 2 / Dl - Dl ≠ 0) :
    (1 / (t ^ 2 / Dl - t) + 1 / (t ^ 2 / Dl + t)) / 2 = 1 / (t ^ 2 / Dl - Dl) := by
  grind

end DualFermionsForTheHubbardModel
